import Mathlib

/-!
# Paraxial defocus of an alternating phase-shifting grating under a disc source

A thin alternating phase-shifting grating is lit by mutually incoherent, monochromatic scalar plane waves of wavelength λ, whose directions uniformly fill a centred disc. An ideal lens passes only the two first diffraction orders. Propagation is paraxial: the axial direction cosine of a wave with transverse direction cosines v is replaced by 1 − |v|²/2.

All quantities refer to the wafer side and are taken positive. pp is the printed pitch (half the mask period), zz the defocus, and rr = σ·NA the source radius in direction cosines. sx and sy are a source wave's direction cosines across and along the lines, and aa = λ/(2·pp) is the first orders' offset in direction cosine.

The fringe contrast is |2J₁(u)/u| with u = 2π·zz·rr/pp, so its leading-order loss is u²/8. The mean of sx² over the disc is rr²/4. The theorems check algebraic steps, taking these results as given.
-/

open Real

namespace ParaxialDefocusOfAnAlternatingPhase

/-- For the +1 order, with transverse direction cosines (sx + aa, sy), the paraxial axial direction cosine equals 1 − (sx² + sy² + aa²)/2 minus the cross term aa·sx. -/
theorem paraxial_axial_cosine_of_plus_first_order (aa sx sy : ℝ) (haa : 0 < aa) (hsx : 0 < sx) (hsy : 0 < sy) :
    1 - ((sx + aa) ^ 2 + sy ^ 2) / 2 = 1 - (sx ^ 2 + sy ^ 2 + aa ^ 2) / 2 - aa * sx := by
  ring

/-- With u = 2π·zz·rr/pp, the leading-order contrast loss u²/8 equals π²·zz²·rr²/(2·pp²). -/
theorem leading_contrast_loss_in_terms_of_defocus (pp zz rr : ℝ) (hpp : 0 < pp) (hzz : 0 < zz) (hrr : 0 < rr) :
    (2 * π * zz * rr / pp) ^ 2 / 8 = π ^ 2 * zz ^ 2 * rr ^ 2 / (2 * pp ^ 2) := by
  ring

/-- Half the mean square fringe phase shift, written as (2π·zz/pp)²/2 times the disc's second moment rr²/4, equals the same expression π²·zz²·rr²/(2·pp²). -/
theorem leading_contrast_loss_from_disc_second_moment (pp zz rr : ℝ) (hpp : 0 < pp) (hzz : 0 < zz) (hrr : 0 < rr) :
    (2 * π * zz / pp) ^ 2 * (rr ^ 2 / 4) / 2 = π ^ 2 * zz ^ 2 * rr ^ 2 / (2 * pp ^ 2) := by
  ring

end ParaxialDefocusOfAnAlternatingPhase
